import Mathlib

/-!
# Phonon emission and absorption between two electron states in silicon

In a model of electron scattering between two valleys of silicon, a phonon of energy ħω connects a lower and an upper electron state whose energies differ by ħω. The phonons form a bath at temperature T, and x = ħω/kT. The mean phonon number nB = 1/(exp x − 1) is a premise. The occupations of the lower and upper electron states are f and fp, both strictly between 0 and 1 in the model. By the golden rule, taken as given, the transition rate is A·nB upward (absorption) and A·(nB + 1) downward (emission), with the same prefactor A, which holds the squared matrix element and the energy delta function. Flows between the states also carry the occupation of the initial state and the vacancy of the final one, and are written here divided by A.
-/

open Real

namespace PhononEmissionAndAbsorptionBetweenTwo

/-- For the thermal phonon number nB, the ratio of the absorption factor nB to the emission factor nB + 1 is the Boltzmann factor exp(−x). -/
theorem absorption_emission_ratio_eq_exp_neg (x nB : ℝ) (hx : 0 < x) (hne : exp x - 1 ≠ 0) (hne1 : nB + 1 ≠ 0)
    (enB : nB = 1 / (exp x - 1)) :
    nB / (nB + 1) = exp (-x) := by
  subst enB
  simp only [Real.exp_add, Real.exp_sub, Real.exp_neg]
  field_simp
  ring

/-- The emission flow minus the absorption flow, divided by A, equals nB·(1 − f)·(1 − fp) times the difference between exp(x)·fp/(1 − fp) and f/(1 − f). -/
theorem net_downward_flow_factorization (x f fp nB : ℝ) (hx : 0 < x) (hf : 0 < f) (hfp : 0 < fp) (hne : exp x - 1 ≠ 0)
    (hne1 : 1 - fp ≠ 0) (hne2 : 1 - f ≠ 0) (enB : nB = 1 / (exp x - 1)) :
    (nB + 1) * fp * (1 - f) - nB * f * (1 - fp) = nB * (1 - f) * (1 - fp) * (exp x * fp / (1 - fp) - f / (1 - f)) := by
  subst enB
  field_simp
  ring

end PhononEmissionAndAbsorptionBetweenTwo
